import Mathlib

/-!
# Charging of oxide traps: channel response and slope of the logarithmic law

At constant gate voltage, electrons tunnel from a semiconductor channel into initially empty oxide traps and stay there. The channel has one parabolic subband with edge E₁ and density of states g, in equilibrium at Fermi level E_F and temperature T. Its electron density is g·k_BT·ln(1 + eˣ), where x = (E_F − E₁)/(k_BT).

Trapped charge raises the level at which further electrons enter. For x ≫ 1, an entry level many k_BT above E_F and few traps filled, the trapped density per area N obeys dN/dt = r·exp(−N/n), so N = n·ln(1 + r·tt/n). Here tt is the time t since charging began, r is the initial capture rate per area, and n is the trapped density per area that raises the entry level by k_BT. The ratio n/r is the crossover time from linear to logarithmic charging.
-/

open Real

namespace ChargingOfOxideTrapsChannelResponse

/-- For x > 0, that is, with the Fermi level above the subband edge, the derivative with respect to x of ln(1 + eˣ), the channel density in units of g·k_BT, is 1/(1 + e⁻ˣ). -/
theorem deriv_reduced_channel_density (x : ℝ) (hx : 0 < x) :
    deriv (fun x ↦ log (1 + exp x)) x = 1 / (1 + exp (-x)) := by
  have hder : HasDerivAt (fun x ↦ log (1 + exp x)) _ x :=
    ((hasDerivAt_id' _).exp.const_add 1).log (by positivity)
  rw [hder.deriv]
  simp only [Real.exp_add, Real.exp_sub, Real.exp_neg]
  field_simp
  ring

/-- For positive r, n and tt, the time multiplied by the time derivative of the trapped density N = n·ln(1 + r·tt/n), which is the slope of N against the logarithm of time, equals n·tt/(tt + n/r). -/
theorem trapped_density_slope_against_log_time (r n tt : ℝ) (hr : 0 < r) (hn : 0 < n) (htt : 0 < tt) :
    tt * deriv (fun tt ↦ n * log (1 + r * tt / n)) tt = n * tt / (tt + n / r) := by
  have hder : HasDerivAt (fun tt ↦ n * log (1 + r * tt / n)) _ tt :=
    (((((hasDerivAt_id' _).const_mul r).div_const n).const_add 1).log (by positivity)).const_mul n
  rw [hder.deriv]
  field_simp
  ring

end ChargingOfOxideTrapsChannelResponse
